import Mathlib

/-!
# Running coupling and gauge cancellation in QED3 with N flavours

Consider three-dimensional Euclidean quantum electrodynamics with N flavours of massless four-component fermions, expanded in 1/N. The symbol e2 is the squared charge e², p is the magnitude of the momentum, and xi is the gauge parameter ξ (0 in Landau gauge). Put α = N·e2/8.

The following expressions are taken as given. The photon propagator with one-loop polarisation is D = 1/(p² + αp), so the dimensionless strength of photon exchange is g = e2·p·D = e2/(p + N·e2/8). With a small bare mass m₀ added, the inverse fermion propagator is iγ·p Z + B. For p ≪ α, the logarithmic terms at order 1/N are Z = 1 + [4(3ξ − 2)/(3π²N)] ln(α/p) and B = m₀(1 + [4(2 + ξ)/(π²N)] ln(α/p)). The mass function is B/Z.
-/

open Real

namespace RunningCouplingAndGaugeCancellationIn

/-- For positive p, e2 and N, the coupling g = e2/(p + N·e2/8) satisfies p·dg/dp = −g(1 − Ng/8), with e2 and N held fixed. -/
theorem running_coupling_flow_equation (p e2 N : ℝ) (hp : 0 < p) (he2 : 0 < e2) (hN : 0 < N) :
    p * deriv (fun p ↦ e2 / (p + N * e2 / 8)) p = (-(e2 / (p + N * e2 / 8))) * (1 - N * (e2 / (p + N * e2 / 8)) / 8) := by
  have hder : HasDerivAt (fun p ↦ e2 / (p + N * e2 / 8)) _ p :=
    (hasDerivAt_const _ e2).fun_div ((hasDerivAt_id' _).add_const (N * e2 / 8)) (by positivity)
  rw [hder.deriv]
  field_simp
  ring

/-- For N > 0, the coefficient 4(2 + ξ)/(π²N) of ln(α/p) in B/m₀ minus the coefficient 4(3ξ − 2)/(3π²N) of ln(α/p) in Z equals 32/(3π²N), for every value of the gauge parameter ξ. -/
theorem gauge_parameter_cancels_in_mass_log_coefficient (N xi : ℝ) (hN : 0 < N) :
    4 * (2 + xi) / (π ^ 2 * N) - 4 * (3 * xi - 2) / (3 * π ^ 2 * N) = 32 / (3 * π ^ 2 * N) := by
  ring

end RunningCouplingAndGaugeCancellationIn
